import Mathlib

/-!
# Kambe coupling in the butterfly spin tetramer: multiplets and energy levels

Four spins form a butterfly with body sites 1, 3, wing tips 2, 4 and isotropic exchange H = −2J(S₁+S₃)·(S₂+S₄) − 2J′S₁·S₃. The Kambe energies, taken as given, are

E(a,b,S) = −J[S(S+1) − a(a+1) − b(b+1)] − J′[a(a+1) − x₁ − x₃].

Here qa = a, qb = b and qs = S are the spin quantum numbers of body, wing-tip pair and whole cluster; Jx = J and Jy = J′ are the body–wing and body exchange constants (negative means antiferromagnetic); xa = x₁ and xc = x₃, with xᵢ = sᵢ(sᵢ+1) for site spin sᵢ; and Eg = E.

For four equal spins sp = s and J < 0, rr is r = J′/J, and epsa is ε(a) = −2a(2s+1) + r[a(a+1) − 2s(s+1)], an energy in units of |J|. All variables are treated as real numbers.
-/

open Real

namespace KambeCouplingInTheButterflySpin

/-- The expression (a+b+1)² − (a−b)², the telescoped form of the sum of 2S+1 over S = |a−b|, …, a+b, equals the product (2a+1)(2b+1) of the body and wing-tip multiplicities. -/
theorem telescoped_state_count_eq_product_of_multiplicities (qa qb : ℝ) :
    (qa + qb + 1) ^ 2 - (qa - qb) ^ 2 = (2 * qa + 1) * (2 * qb + 1) := by
  ring

/-- At fixed a and b, the energies for total spins S and S−1 differ by E(a,b,S) − E(a,b,S−1) = −2JS. -/
theorem interval_rule_for_total_spin (qa qb qs Jx Jy xa xc Eg : ℝ)
    (eEg : Eg = (-Jx) * (qs * (qs + 1) - qa * (qa + 1) - qb * (qb + 1)) - Jy * (qa * (qa + 1) - xa - xc)) :
    Eg - ((-Jx) * ((qs - 1) * (qs - 1 + 1) - qa * (qa + 1) - qb * (qb + 1)) - Jy * (qa * (qa + 1) - xa - xc)) = (-2) * Jx * qs := by
  subst eEg
  ring

/-- For S = b − a, the smallest total spin when b ≥ a, the body–wing bracket S(S+1) − a(a+1) − b(b+1) equals −2a(b+1). -/
theorem body_wing_term_at_total_spin_b_sub_a (qa qb : ℝ) :
    (qb - qa) * (qb - qa + 1) - qa * (qa + 1) - qb * (qb + 1) = (-2) * qa * (qb + 1) := by
  ring

/-- For four equal spins s > 0 with J = −1 and J′ = −r in units of |J|, where r > 0, the level with b = 2s and S = 2s − a has the energy ε(a). -/
theorem reduced_energy_at_maximal_wing_spin (qa sp rr epsa : ℝ) (hsp : 0 < sp) (hrr : 0 < rr)
    (eepsa : epsa = (-2) * qa * (2 * sp + 1) + rr * (qa * (qa + 1) - 2 * sp * (sp + 1))) :
    (-(-1)) * ((2 * sp - qa) * (2 * sp - qa + 1) - qa * (qa + 1) - 2 * sp * (2 * sp + 1)) - (-rr) * (qa * (qa + 1) - sp * (sp + 1) - sp * (sp + 1)) = epsa := by
  subst eepsa
  ring

/-- For s > 0 and r > 0, the reduced energies at body spins a and a−1 differ by ε(a) − ε(a−1) = 2[ra − (2s+1)]. -/
theorem reduced_energy_difference_in_body_spin (qa sp rr epsa : ℝ) (hsp : 0 < sp) (hrr : 0 < rr)
    (eepsa : epsa = (-2) * qa * (2 * sp + 1) + rr * (qa * (qa + 1) - 2 * sp * (sp + 1))) :
    epsa - ((-2) * (qa - 1) * (2 * sp + 1) + rr * ((qa - 1) * (qa - 1 + 1) - 2 * sp * (sp + 1))) = 2 * (rr * qa - (2 * sp + 1)) := by
  subst eepsa
  ring

end KambeCouplingInTheButterflySpin
